import Mathlib

/-!
# Constraint counting in a covalent network with terminal atoms

A three-dimensional covalent network resists only bond stretching and bending. Atoms with 1, 2, 3, 4 bonds carry 1/2, 1, 3/2, 2 stretching and 0, 1, 3, 5 bending constraints. Terminal atoms have one bond; removing them leaves the skeleton.

x is the terminal fraction and r the mean coordination, terminal atoms included (the skeleton's where stated). The excess of coordinates over constraints per atom is 6−(5/2)r−x; the threshold coordination is 12/5−(2/5)x. xa, xb, xd are the fractions of atoms with one, two, three bonds. y counts cut and capped skeleton bonds per original atom. In model hydrogenated boron nitride, hydrogen is terminal and s is the fourfold share of boron and nitrogen atoms, the rest being threefold. th is the angle between two bonds in a plane; t·w1 and t·w2 are their tilt angles out of it, scaled by t.
-/

open Real

namespace ConstraintCountingInACovalentNetwork

/-- For two bonds tilted out of their plane by t·w1 and t·w2, the cosine of the angle between them has zero derivative with respect to t at t = 0. -/
theorem bond_angle_cosine_stationary_under_out_of_plane_tilts (th w1 w2 : ℝ) (hth : 0 < th) :
    deriv (fun t ↦ cos (t * w1) * cos (t * w2) * cos th + sin (t * w1) * sin (t * w2)) 0 = 0 := by
  have hder : HasDerivAt (fun t ↦ cos (t * w1) * cos (t * w2) * cos th + sin (t * w1) * sin (t * w2)) _ 0 :=
    ((((hasDerivAt_id' _).mul_const w1).cos.fun_mul ((hasDerivAt_id' _).mul_const w2).cos).mul_const (cos th)).fun_add (((hasDerivAt_id' _).mul_const w1).sin.fun_mul ((hasDerivAt_id' _).mul_const w2).sin)
  rw [hder.deriv]
  norm_num

/-- For fractions xa, xb, xd of atoms with one, two and three bonds, the rest having four, the stretching and bending constraints per atom add up to 5/2 times the mean coordination, minus 3, plus the terminal fraction xa. -/
theorem constraints_per_atom_from_mean_coordination (xa xb xd : ℝ) (hxa : 0 < xa) (hxb : 0 < xb) (hxd : 0 < xd) :
    xa * (1 / 2 + 0) + xb * (1 + 1) + xd * (3 / 2 + 3) + (1 - xa - xb - xd) * (2 + 5) = 5 / 2 * (xa + 2 * xb + 3 * xd + 4 * (1 - xa - xb - xd)) - 3 + xa := by
  ring

/-- The excess of coordinates over constraints per atom equals 5/2 times the difference between the threshold coordination 12/5 − (2/5)x and the mean coordination r. -/
theorem excess_proportional_to_distance_below_threshold (x r : ℝ) (hx : 0 < x) (hr : 0 < r) :
    6 - 5 / 2 * r - x = 5 / 2 * (12 / 5 - 2 / 5 * x - r) := by
  ring

/-- Here r is the mean coordination of the skeleton, so that of the whole network is (1 − x)r + 2x. The excess of coordinates over constraints per atom then equals (1 − x)(6 − (5/2)r). -/
theorem excess_in_terms_of_skeleton_coordination (x r : ℝ) (hx : 0 < x) (hr : 0 < r) :
    6 - 5 / 2 * ((1 - x) * r + 2 * x) - x = (1 - x) * (6 - 5 / 2 * r) := by
  ring

/-- At the threshold coordination, the number of skeleton bond ends per atom of the network, 12/5 − (2/5)x − 2x, equals 12/5 times the fraction 1 − x of atoms in the skeleton. -/
theorem threshold_gives_skeleton_coordination_twelve_fifths (x : ℝ) (hx : 0 < x) :
    12 / 5 - 2 / 5 * x - 2 * x = 12 / 5 * (1 - x) := by
  ring

/-- Cutting y skeleton bonds per original atom and capping both ends with terminal atoms gives 1 + 2y atoms per original atom, with mean coordination (r + 2y)/(1 + 2y) and terminal fraction (x + 2y)/(1 + 2y). The excess of coordinates over constraints, counted per original atom, rises by 5y. -/
theorem cutting_and_capping_raises_excess_by_five_per_bond (x y r : ℝ) (hx : 0 < x) (hy : 0 < y) (hr : 0 < r) :
    (1 + 2 * y) * (6 - 5 / 2 * (r + 2 * y) / (1 + 2 * y) - (x + 2 * y) / (1 + 2 * y)) - (6 - 5 / 2 * r - x) = 5 * y := by
  field_simp
  ring

/-- In the boron nitride model with hydrogen fraction x, whose mean coordination is x + (1 − x)(3 + s), the excess of coordinates over constraints per atom equals (5/2)x − (3 + 5s)(1 − x)/2. -/
theorem excess_in_hydrogenated_boron_nitride_model (x s : ℝ) (hx : 0 < x) (hs : 0 < s) :
    6 - 5 / 2 * (x + (1 - x) * (3 + s)) - x = 5 / 2 * x - (3 + 5 * s) * (1 - x) / 2 := by
  ring

/-- In the boron nitride model, the excess of coordinates over constraints per atom is zero at the hydrogen fraction (3 + 5s)/(8 + 5s). -/
theorem boron_nitride_excess_vanishes_at_critical_hydrogen_fraction (s : ℝ) (hs : 0 < s) :
    5 / 2 * ((3 + 5 * s) / (8 + 5 * s)) - (3 + 5 * s) * (1 - (3 + 5 * s) / (8 + 5 * s)) / 2 = 0 := by
  field_simp
  ring

end ConstraintCountingInACovalentNetwork
